import Mathlib

/-!
# Charging and valley splitting of a silicon quantum dot

A silicon quantum dot takes up electrons one at a time as its top-gate voltage rises. Its capacitances are constant, and its single-particle levels do not depend on the electron number. The lowest orbital has two valley levels, each with two spin states, and the next orbital lies above both.

Cs is the total capacitance of the dot, e1 the elementary charge (positive) and n the number of electrons. Qs is the constant background charge plus the sum of each electrode's capacitance times its voltage. W is the electrostatic work of charging the dot with n electrons.

v1 to v4 are the top-gate voltages at which electrons 1 to 4 enter, in a sweep at constant vertical field. gv is the valley splitting divided by e1 and by the lever arm of the sweep, and so a voltage.
-/

open Real

namespace ChargingAndValleySplittingOfA

/-- The electrostatic work for n electrons exceeds that for n − 1 electrons by the charging energy e1²/Cs times (n − 1/2), minus e1·Qs/Cs. -/
theorem electrostatic_work_of_adding_nth_electron (Cs Qs n e1 W : ℝ) (hCs : 0 < Cs) (hQs : 0 < Qs) (hn : 0 < n) (he1 : 0 < e1)
    (eW : W = e1 ^ 2 * n ^ 2 / (2 * Cs) - e1 * n * Qs / Cs) :
    W - (e1 ^ 2 * (n - 1) ^ 2 / (2 * Cs) - e1 * (n - 1) * Qs / Cs) = e1 ^ 2 / Cs * (n - 1 / 2) - e1 * Qs / Cs := by
  subst eW
  ring

/-- If gv is the second peak spacing minus the mean of the first and third, then it equals (v1 − 3·v2 + 3·v3 − v4)/2 in terms of the peak voltages. -/
theorem valley_splitting_voltage_from_peak_positions (v1 v2 v3 v4 gv : ℝ) (egv : gv = v3 - v2 - (v2 - v1 + (v4 - v3)) / 2) :
    gv = (v1 - 3 * v2 + 3 * v3 - v4) / 2 := by
  subst egv
  ring

/-- The squared partial derivatives of the valley splitting, expressed as the voltage gv, with respect to the four peak voltages add up to 5. -/
theorem sum_of_squared_valley_splitting_sensitivities (v1 v2 v3 v4 : ℝ) :
    (deriv (fun v1 ↦ v3 - v2 - (v2 - v1 + (v4 - v3)) / 2) v1) ^ 2 + (deriv (fun v2 ↦ v3 - v2 - (v2 - v1 + (v4 - v3)) / 2) v2) ^ 2 + (deriv (fun v3 ↦ v3 - v2 - (v2 - v1 + (v4 - v3)) / 2) v3) ^ 2 + (deriv (fun v4 ↦ v3 - v2 - (v2 - v1 + (v4 - v3)) / 2) v4) ^ 2 = 5 := by
  have hder1 : HasDerivAt (fun v1 ↦ v3 - v2 - (v2 - v1 + (v4 - v3)) / 2) _ v1 :=
    ((((hasDerivAt_id' _).const_sub v2).add_const (v4 - v3)).div_const 2).const_sub (v3 - v2)
  have hder2 : HasDerivAt (fun v2 ↦ v3 - v2 - (v2 - v1 + (v4 - v3)) / 2) _ v2 :=
    ((hasDerivAt_id' _).const_sub v3).fun_sub ((((hasDerivAt_id' _).sub_const v1).add_const (v4 - v3)).div_const 2)
  have hder3 : HasDerivAt (fun v3 ↦ v3 - v2 - (v2 - v1 + (v4 - v3)) / 2) _ v3 :=
    ((hasDerivAt_id' _).sub_const v2).fun_sub ((((hasDerivAt_id' _).const_sub v4).const_add (v2 - v1)).div_const 2)
  have hder4 : HasDerivAt (fun v4 ↦ v3 - v2 - (v2 - v1 + (v4 - v3)) / 2) _ v4 :=
    ((((hasDerivAt_id' _).sub_const v3).const_add (v2 - v1)).div_const 2).const_sub (v3 - v2)
  rw [hder1.deriv, hder2.deriv, hder3.deriv, hder4.deriv]
  ring

end ChargingAndValleySplittingOfA
